import Mathlib

/-!
# Chlorine inventory of a pumped chamber and a cubic loss term

A uniform chamber, empty at time zero, is fed with Cl₂ at the constant rate gs (molecules per volume and time). Cl and Cl₂ are pumped out with the same constant frequency ps. The chlorine inventory is the density of chlorine atoms, free and bound in Cl₂, with ions left out. At time tt it is At = Nsy · (1 − exp(−ps · tt)), where Nsy = 2 · gs / ps is its steady-state value.

The last theorem belongs to a separate model balance, du1/dt = k₂ − k₁ · (u1³ − 3 · u1² + 3 · u1), where u1 is a scaled density and k₁ and k₂ are positive rate parameters.
-/

open Real

namespace ChlorineInventoryOfAPumpedChamber

/-- The time derivative of the chlorine inventory equals the feed of chlorine atoms, 2 · gs, minus the pumping loss, ps · At. -/
theorem inventory_rate_eq_feed_minus_pumping (gs ps tt Nsy At : ℝ) (hgs : 0 < gs) (hps : 0 < ps) (htt : 0 < tt)
    (eNsy : Nsy = 2 * gs / ps) (eAt : At = Nsy * (1 - exp ((-ps) * tt))) :
    deriv (fun tt ↦ 2 * gs / ps * (1 - exp ((-ps) * tt))) tt = 2 * gs - ps * At := by
  subst eAt eNsy
  have hder : HasDerivAt (fun tt ↦ 2 * gs / ps * (1 - exp ((-ps) * tt))) _ tt :=
    (((hasDerivAt_id' _).const_mul (-ps)).exp.const_sub 1).const_mul (2 * gs / ps)
  rw [hder.deriv]
  field_simp
  ring

/-- The derivatives of the chlorine inventory with respect to feed rate and pumping frequency, each multiplied by its parameter, add up to the time multiplied by the time derivative of the inventory. -/
theorem inventory_parameter_responses_sum_to_time_response (gs ps tt : ℝ) (hgs : 0 < gs) (hps : 0 < ps) (htt : 0 < tt) :
    gs * deriv (fun gs ↦ 2 * gs / ps * (1 - exp ((-ps) * tt))) gs + ps * deriv (fun ps ↦ 2 * gs / ps * (1 - exp ((-ps) * tt))) ps = tt * deriv (fun tt ↦ 2 * gs / ps * (1 - exp ((-ps) * tt))) tt := by
  have hder1 : HasDerivAt (fun gs ↦ 2 * gs / ps * (1 - exp ((-ps) * tt))) _ gs :=
    (((hasDerivAt_id' _).const_mul 2).div_const ps).mul_const (1 - exp ((-ps) * tt))
  have hder2 : HasDerivAt (fun ps ↦ 2 * gs / ps * (1 - exp ((-ps) * tt))) _ ps :=
    ((hasDerivAt_const _ (2 * gs)).fun_div (hasDerivAt_id' _) (by positivity)).fun_mul (((hasDerivAt_id' _).fun_neg.mul_const tt).exp.const_sub 1)
  have hder3 : HasDerivAt (fun tt ↦ 2 * gs / ps * (1 - exp ((-ps) * tt))) _ tt :=
    (((hasDerivAt_id' _).const_mul (-ps)).exp.const_sub 1).const_mul (2 * gs / ps)
  rw [hder1.deriv, hder2.deriv, hder3.deriv]
  field_simp
  ring

/-- The density factor of the loss term in the scaled model balance, u1³ − 3 · u1² + 3 · u1, equals one plus the cube of u1 − 1. -/
theorem cubic_loss_eq_one_add_shifted_cube (u1 : ℝ) (hu1 : 0 < u1) :
    u1 ^ 3 - 3 * u1 ^ 2 + 3 * u1 = 1 + (u1 - 1) ^ 3 := by
  ring

end ChlorineInventoryOfAPumpedChamber
